import Mathlib

/-!
# Steady hole density and its relaxation in illuminated magnesium-doped GaN

In a uniform, neutral, uncompensated layer of Mg-doped GaN, neutral acceptors with a single level release holes thermally and by absorbing recycled photons of constant flux F. Ionised acceptors capture holes. The coefficients are independent of flux and densities, and there are no conduction electrons. The hole density p then obeys dp/dt = q·k·(n − p) − q·p².

Here n is the acceptor density, q is the hole capture coefficient (a volume per time), and k = (e_T + sF)/q is a density, with e_T the thermal emission rate and s the photoionisation cross-section. P is the steady hole density, the positive root of P² = k(n − P). Y is the deviation p − P at time t, and d is its value at t = 0. The relaxation time w is given by 1/w = q(2P + k).
-/

open Real

namespace SteadyHoleDensityAndItsRelaxation

/-- For positive n and k, the steady hole density P = (k/2)(√(1 + 4n/k) − 1) has the derivative (n − P)/(2P + k) with respect to k at fixed acceptor density n, provided 2P + k ≠ 0. -/
theorem steady_hole_density_slope (n k P : ℝ) (hn : 0 < n) (hk : 0 < k) (hne : 2 * P + k ≠ 0)
    (eP : P = k / 2 * (√(1 + 4 * n / k) - 1)) :
    deriv (fun k ↦ k / 2 * (√(1 + 4 * n / k) - 1)) k = (n - P) / (2 * P + k) := by
  subst eP
  have hder : HasDerivAt (fun k ↦ k / 2 * (√(1 + 4 * n / k) - 1)) _ k :=
    ((hasDerivAt_id' _).div_const 2).fun_mul (((((hasDerivAt_const _ (4 * n)).fun_div (hasDerivAt_id' _) (by positivity)).const_add 1).sqrt (by positivity)).sub_const 1)
  rw [hder.deriv]
  grind

/-- For positive d, q, w and t, the excess hole density Y = d·exp(−t/w)/(1 + q·w·d·(1 − exp(−t/w))) satisfies the relaxation equation dY/dt = −Y/w − q·Y², provided its denominator is nonzero. -/
theorem excess_hole_density_solves_relaxation_equation (d q t w Y : ℝ) (hd : 0 < d) (hq : 0 < q) (ht : 0 < t) (hw : 0 < w)
    (hne : 1 + q * w * d * (1 - exp ((-t) / w)) ≠ 0)
    (eY : Y = d * exp ((-t) / w) / (1 + q * w * d * (1 - exp ((-t) / w)))) :
    deriv (fun t ↦ d * exp ((-t) / w) / (1 + q * w * d * (1 - exp ((-t) / w)))) t = (-Y) / w - q * Y ^ 2 := by
  subst eY
  have hder : HasDerivAt (fun t ↦ d * exp ((-t) / w) / (1 + q * w * d * (1 - exp ((-t) / w)))) _ t :=
    (((hasDerivAt_id' _).fun_neg.div_const w).exp.const_mul d).fun_div (((((hasDerivAt_id' _).fun_neg.div_const w).exp.const_sub 1).const_mul (q * w * d)).const_add 1) hne
  rw [hder.deriv]
  grind

end SteadyHoleDensityAndItsRelaxation
